import Mathlib

/-!
# Static etch rate of copper against peroxide concentration in a two-state site model

Copper etches in a citric acid slurry with peroxide at concentration y, without pad contact. A film-free surface site turns passive at rate a·yⁿ, and a passive site turns film-free at rate b. A film-free surface etches at rate g·y (thickness per time); passive sites do not etch, and switching removes no copper. The positive constants a, b and g do not depend on y, and B = a/b. In the steady state the film-free fraction is 1/(1 + B·yⁿ), so the etch rate is g·y/(1 + B·yⁿ). The theorems take this rate as given, for passivation order n = 2 or n = 1. For n = 2, the concentration 1/√B makes the two switching rates equal, the etch rate there is g/(2√B), and x is the concentration divided by 1/√B.
-/

open Real

namespace StaticEtchRateOfCopperAgainst

/-- For second-order passivation, the derivative of the steady etch rate g·y/(1 + B·y²) with respect to the peroxide concentration y vanishes at y = 1/√B. -/
theorem second_order_etch_rate_stationary_at_inv_sqrt (g B : ℝ) (hg : 0 < g) (hB : 0 < B) :
    deriv (fun y ↦ g * y / (1 + B * y ^ 2)) (1 / √B) = 0 := by
  have hder : HasDerivAt (fun y ↦ g * y / (1 + B * y ^ 2)) _ (1 / √B) :=
    ((hasDerivAt_id' _).const_mul g).fun_div ((((hasDerivAt_id' _).fun_pow 2).const_mul B).const_add 1) (by positivity)
  rw [hder.deriv]
  grind

/-- For second-order passivation and x > 0, the steady etch rate at concentration x/√B, divided by the rate g/(2√B) at concentration 1/√B, equals 2x/(1 + x²). -/
theorem second_order_etch_rate_ratio_in_reduced_concentration (x g B : ℝ) (hx : 0 < x) (hg : 0 < g) (hB : 0 < B) :
    g * (x / √B) / (1 + B * (x / √B) ^ 2) / (g / (2 * √B)) = 2 * x / (1 + x ^ 2) := by
  field_simp
  rw [Real.sq_sqrt (by positivity)]
  ring

/-- For first-order passivation, the derivative of the steady etch rate g·y/(1 + B·y) with respect to the peroxide concentration y equals g/(1 + B·y)² at every y > 0. -/
theorem first_order_etch_rate_derivative (y g B : ℝ) (hy : 0 < y) (hg : 0 < g) (hB : 0 < B) :
    deriv (fun y ↦ g * y / (1 + B * y)) y = g / (1 + B * y) ^ 2 := by
  have hder : HasDerivAt (fun y ↦ g * y / (1 + B * y)) _ y :=
    ((hasDerivAt_id' _).const_mul g).fun_div (((hasDerivAt_id' _).const_mul B).const_add 1) (by positivity)
  rw [hder.deriv]
  ring

end StaticEtchRateOfCopperAgainst
